import Mathlib

/-!
# Joint bias-temperature and hot-carrier damage at a gate-oxide interface

Bias-temperature stress and hot carriers break bonds at the gate-oxide interface of a transistor. They act on the same set of bonds, all intact at the start, with constant rates ra (bias-temperature) and rb (hot-carrier) per intact bond. These rates are the same for every bond and unchanged when both processes act together.

Without healing, DJ = Q0 · (1 − exp(−(ra + rb) · tau)) is the number of broken bonds per unit area after both processes have acted for the time tau. Q0 is the initial number of bonds per unit area.

With healing, each broken bond is restored at the rate rr. The stationary broken fractions are then h1 = ra / (ra + rr) for bias-temperature stress alone, h2 = rb / (rb + rr) for hot carriers alone, and (ra + rb) / (ra + rb + rr) for both together.
-/

open Real

namespace JointBiasTemperatureAndHotCarrier

/-- Without healing, the time derivative of the joint damage density equals the sum of the two breaking rates times the density of bonds still intact. -/
theorem joint_damage_rate_eq_total_rate_mul_intact_density (ra rb tau Q0 DJ : ℝ) (hra : 0 < ra) (hrb : 0 < rb) (htau : 0 < tau) (hQ0 : 0 < Q0)
    (eDJ : DJ = Q0 * (1 - exp ((-(ra + rb)) * tau))) :
    deriv (fun tau ↦ Q0 * (1 - exp ((-(ra + rb)) * tau))) tau = (ra + rb) * (Q0 - DJ) := by
  subst eDJ
  have hder : HasDerivAt (fun tau ↦ Q0 * (1 - exp ((-(ra + rb)) * tau))) _ tau :=
    (((hasDerivAt_id' _).const_mul (-(ra + rb))).exp.const_sub 1).const_mul Q0
  rw [hder.deriv]
  ring

/-- With healing, the combination h1 + h2 − h1 · h2 of the separate stationary broken fractions exceeds the stationary joint fraction by rr · ra · rb / ((ra + rr) · (rb + rr) · (ra + rb + rr)). -/
theorem irreversible_rule_excess_with_healing (ra rb rr h1 h2 : ℝ) (hra : 0 < ra) (hrb : 0 < rb) (hrr : 0 < rr)
    (eh1 : h1 = ra / (ra + rr)) (eh2 : h2 = rb / (rb + rr)) :
    h1 + h2 - h1 * h2 - (ra + rb) / (ra + rb + rr) = rr * ra * rb / ((ra + rr) * (rb + rr) * (ra + rb + rr)) := by
  subst eh2 eh1
  field_simp
  ring

end JointBiasTemperatureAndHotCarrier
